import Mathlib

/-!
# Sheath voltage and ion flux in a symmetric radio-frequency discharge

A plasma of uniform density n lies between two equal electrodes. The electrode sheaths are free of electrons and have the instantaneous widths sa and sb, which oscillate in antiphase about the mean s0 with amplitude s0; th is the phase. A sheath of width s drops the voltage q·n·s²/(2·e0), with q the elementary charge and e0 the vacuum permittivity. Vamp is the amplitude of the voltage across both sheaths together.

The angular frequency is w, the electron mass ms, the electron collision frequency nu and the length of the plasma bulk db. The time-averaged ohmic heating per unit electrode area is taken as ms·nu·db·e0·w²·Vamp/(4·q). It equals 2·ET times the ion flux to each electrode, where ET is the energy lost per electron–ion pair.
-/

open Real

namespace SheathVoltageAndIonFluxIn

/-- The voltage drop across the sheath of width sb minus that across the sheath of width sa equals Vamp·sin(th). -/
theorem sheath_drop_difference_sinusoidal (n s0 th q e0 Vamp sa sb : ℝ) (hn : 0 < n) (hs0 : 0 < s0) (hth : 0 < th) (hq : 0 < q)
    (he0 : 0 < e0) (eVamp : Vamp = 2 * q * n * s0 ^ 2 / e0) (esa : sa = s0 * (1 - sin th))
    (esb : sb = s0 * (1 + sin th)) :
    q * n * (sb ^ 2 - sa ^ 2) / (2 * e0) = Vamp * sin th := by
  subst esb esa eVamp
  ring

/-- The time-averaged ohmic heating per unit electrode area, divided by 2·ET, gives the ion flux to each electrode as ms·nu·db·e0/(8·q·ET) times w²·Vamp. -/
theorem ion_flux_from_mean_ohmic_heating (n s0 w nu db ms q e0 ET Vamp : ℝ) (hn : 0 < n) (hs0 : 0 < s0) (hw : 0 < w)
    (hnu : 0 < nu) (hdb : 0 < db) (hms : 0 < ms) (hq : 0 < q) (he0 : 0 < e0) (hET : 0 < ET)
    (eVamp : Vamp = 2 * q * n * s0 ^ 2 / e0) :
    ms * nu * db * e0 * w ^ 2 * Vamp / (4 * q) / (2 * ET) = ms * nu * db * e0 / (8 * q * ET) * w ^ 2 * Vamp := by
  subst eVamp
  ring

end SheathVoltageAndIonFluxIn
